import Mathlib

/-!
# Least-material cooling fins: the area bound and the Schmidt profile

A straight fin in steady state carries heat away from a wall. Its temperature excess over the surroundings depends only on the distance x from the base. Both faces are cooled, their inclination is left out of the cooled area, and no heat leaves through the tip or the side edges. The constant k is the conductivity along x, h the heat transfer coefficient, th the temperature excess at the base, and G the heat flow into the base per unit width divided by th. The profile area is the fin's volume per unit width. A trial temperature excess that falls linearly from th to zero over the length s gives the lower bound s²/k · (G − 2hs/3) on this area. The Schmidt profile is the fin of length L with thickness (hL²/k)(1 − x/L)² and temperature excess th · (1 − x/L).
-/

open Real

namespace LeastMaterialCoolingFinsTheArea

/-- The derivative of the lower bound s²/k · (G − 2hs/3) on the profile area with respect to the trial length s is 2s(G − hs)/k. -/
theorem deriv_area_bound_wrt_trial_length (h k G s : ℝ) (hh : 0 < h) (hk : 0 < k) (hG : 0 < G) (hs : 0 < s) :
    deriv (fun s ↦ s ^ 2 / k * (G - 2 * h * s / 3)) s = 2 * s * (G - h * s) / k := by
  have hder : HasDerivAt (fun s ↦ s ^ 2 / k * (G - 2 * h * s / 3)) _ s :=
    (((hasDerivAt_id' _).fun_pow 2).div_const k).fun_mul ((((hasDerivAt_id' _).const_mul (2 * h)).div_const 3).const_sub G)
  rw [hder.deriv]
  ring

/-- For the thickness and the linear temperature excess of the Schmidt profile, Fourier's law gives the heat flow h · L · th per unit width at the base x = 0. -/
theorem schmidt_profile_base_heat_flow (L h k th : ℝ) (hL : 0 < L) (hh : 0 < h) (hk : 0 < k) (hth : 0 < th) :
    (-k) * (h * L ^ 2 / k * (1 - 0 / L) ^ 2 * deriv (fun x ↦ th * (1 - x / L)) 0) = h * L * th := by
  have hder : HasDerivAt (fun x ↦ th * (1 - x / L)) _ 0 :=
    (((hasDerivAt_id' _).div_const L).const_sub 1).const_mul th
  rw [hder.deriv]
  field_simp
  ring

end LeastMaterialCoolingFinsTheArea
